import Mathlib

/-!
# Swelling and shrinkage as tin on copper turns into Cu₆Sn₅

A tin coating on copper ages by 6 Cu + 5 Sn → Cu₆Sn₅, the sole product. Layers are flat and pore-free, area and molar volumes constant, and no material is lost.

VC, VS and VI are the volumes per mole of Cu atoms, Sn atoms and Cu₆Sn₅ units; x is the moles of Cu₆Sn₅ units formed per area. p is the tin thickness before ageing. After ageing, r (rf) is the unreacted tin thickness, t (tf) the whole coating thickness, and w (wf) the distance the outer surface has sunk.

bS (b) is the coating's swelling per volume of tin consumed, rS (y) the volume of copper consumed per volume of tin consumed, sS the fractional shrinkage of the reactants.

The readings p, r, t, w have independent errors: u is the standard error of each thickness, v that of w. Where b and y appear, u and v are their standard errors instead.
-/

open Real

namespace SwellingAndShrinkageAsTinOn

/-- The thickening of the coating divided by the thickness of tin consumed equals VI/(5 VS) − 1. -/
theorem swelling_per_tin_consumed_from_molar_volumes (VS VI x p rf tf : ℝ) (hVS : 0 < VS) (hVI : 0 < VI) (hx : 0 < x) (hp : 0 < p)
    (hne : p - rf ≠ 0) (erf : rf = p - 5 * x * VS) (etf : tf = rf + x * VI) :
    (tf - p) / (p - rf) = VI / (5 * VS) - 1 := by
  subst etf erf
  field_simp
  ring

/-- The thickening of the coating plus the sinking of its outer surface, divided by the thickness of tin consumed, equals 6 VC/(5 VS), the volume ratio of copper to tin in the reaction. -/
theorem copper_to_tin_consumption_ratio_from_molar_volumes (VC VS VI x p rf tf wf : ℝ) (hVC : 0 < VC) (hVS : 0 < VS) (hVI : 0 < VI) (hx : 0 < x)
    (hp : 0 < p) (hne : p - rf ≠ 0) (erf : rf = p - 5 * x * VS) (etf : tf = rf + x * VI)
    (ewf : wf = p - (tf - 6 * x * VC)) :
    (tf - p + wf) / (p - rf) = 6 * VC / (5 * VS) := by
  subst ewf etf erf
  field_simp
  ring

/-- The sinking of the outer surface, divided by the sum of compound thickness and sinking, equals the fractional volume loss when copper and tin become Cu₆Sn₅. -/
theorem reactant_shrinkage_from_sinking_and_compound_thickness (VC VS VI x p rf tf wf : ℝ) (hVC : 0 < VC) (hVS : 0 < VS) (hVI : 0 < VI) (hx : 0 < x)
    (hp : 0 < p) (hne : tf - rf + wf ≠ 0) (erf : rf = p - 5 * x * VS)
    (etf : tf = rf + x * VI) (ewf : wf = p - (tf - 6 * x * VC)) :
    wf / (tf - rf + wf) = 1 - VI / (6 * VC + 5 * VS) := by
  subst ewf etf erf
  grind

/-- To first order, the squared standard error of the swelling per volume of tin consumed is 2(1 + bS + bS²)u²/(p − r)². -/
theorem swelling_squared_error_from_thickness_errors (p r t u bS : ℝ) (hp : 0 < p) (hr : 0 < r) (ht : 0 < t) (hu : 0 < u) (hne : p - r ≠ 0)
    (hne1 : (p - r) ^ 2 ≠ 0) (ebS : bS = (t - p) / (p - r)) :
    ((deriv (fun t ↦ (t - p) / (p - r)) t) ^ 2 + (deriv (fun p ↦ (t - p) / (p - r)) p) ^ 2 + (deriv (fun r ↦ (t - p) / (p - r)) r) ^ 2) * u ^ 2 = 2 * (1 + bS + bS ^ 2) * u ^ 2 / (p - r) ^ 2 := by
  subst ebS
  have hder1 : HasDerivAt (fun t ↦ (t - p) / (p - r)) _ t :=
    ((hasDerivAt_id' _).sub_const p).div_const (p - r)
  have hder2 : HasDerivAt (fun p ↦ (t - p) / (p - r)) _ p :=
    ((hasDerivAt_id' _).const_sub t).fun_div ((hasDerivAt_id' _).sub_const r) hne
  have hder3 : HasDerivAt (fun r ↦ (t - p) / (p - r)) _ r :=
    (hasDerivAt_const _ (t - p)).fun_div ((hasDerivAt_id' _).const_sub p) hne
  rw [hder1.deriv, hder2.deriv, hder3.deriv]
  field_simp
  ring

/-- To first order, the squared standard error of the copper-to-tin consumption ratio is (2(1 + rS + rS²)u² + v²)/(p − r)². -/
theorem consumption_ratio_squared_error_from_reading_errors (p r t w u v rS : ℝ) (hp : 0 < p) (hr : 0 < r) (ht : 0 < t) (hw : 0 < w) (hu : 0 < u)
    (hv : 0 < v) (hne : p - r ≠ 0) (hne1 : (p - r) ^ 2 ≠ 0)
    (erS : rS = (t - p + w) / (p - r)) :
    ((deriv (fun t ↦ (t - p + w) / (p - r)) t) ^ 2 + (deriv (fun p ↦ (t - p + w) / (p - r)) p) ^ 2 + (deriv (fun r ↦ (t - p + w) / (p - r)) r) ^ 2) * u ^ 2 + (deriv (fun w ↦ (t - p + w) / (p - r)) w) ^ 2 * v ^ 2 = (2 * (1 + rS + rS ^ 2) * u ^ 2 + v ^ 2) / (p - r) ^ 2 := by
  subst erS
  have hder1 : HasDerivAt (fun t ↦ (t - p + w) / (p - r)) _ t :=
    (((hasDerivAt_id' _).sub_const p).add_const w).div_const (p - r)
  have hder2 : HasDerivAt (fun p ↦ (t - p + w) / (p - r)) _ p :=
    (((hasDerivAt_id' _).const_sub t).add_const w).fun_div ((hasDerivAt_id' _).sub_const r) hne
  have hder3 : HasDerivAt (fun r ↦ (t - p + w) / (p - r)) _ r :=
    (hasDerivAt_const _ (t - p + w)).fun_div ((hasDerivAt_id' _).const_sub p) hne
  have hder4 : HasDerivAt (fun w ↦ (t - p + w) / (p - r)) _ w :=
    ((hasDerivAt_id' _).const_add (t - p)).div_const (p - r)
  rw [hder1.deriv, hder2.deriv, hder3.deriv, hder4.deriv]
  field_simp
  ring

/-- To first order, the squared standard error of the fractional shrinkage w/(t − r + w) is ((t − r)²v² + 2w²u²)/(t − r + w)⁴. -/
theorem shrinkage_squared_error_from_reading_errors (r t w u v : ℝ) (hr : 0 < r) (ht : 0 < t) (hw : 0 < w) (hu : 0 < u) (hv : 0 < v)
    (hne : t - r + w ≠ 0) (hne1 : (t - r + w) ^ 4 ≠ 0) :
    ((deriv (fun t ↦ w / (t - r + w)) t) ^ 2 + 0 ^ 2 + (deriv (fun r ↦ w / (t - r + w)) r) ^ 2) * u ^ 2 + (deriv (fun w ↦ w / (t - r + w)) w) ^ 2 * v ^ 2 = ((t - r) ^ 2 * v ^ 2 + 2 * w ^ 2 * u ^ 2) / (t - r + w) ^ 4 := by
  have hder1 : HasDerivAt (fun t ↦ w / (t - r + w)) _ t :=
    (hasDerivAt_const _ w).fun_div (((hasDerivAt_id' _).sub_const r).add_const w) hne
  have hder2 : HasDerivAt (fun r ↦ w / (t - r + w)) _ r :=
    (hasDerivAt_const _ w).fun_div (((hasDerivAt_id' _).const_sub t).add_const w) hne
  have hder3 : HasDerivAt (fun w ↦ w / (t - r + w)) _ w :=
    (hasDerivAt_id' _).fun_div ((hasDerivAt_id' _).const_add (t - r)) hne
  rw [hder1.deriv, hder2.deriv, hder3.deriv]
  field_simp
  ring

/-- The fractional shrinkage of the reactants equals the copper-to-tin consumption ratio minus the swelling, divided by one plus the consumption ratio. -/
theorem shrinkage_from_swelling_and_consumption_ratio (p r t w bS rS sS : ℝ) (hp : 0 < p) (hr : 0 < r) (ht : 0 < t) (hw : 0 < w)
    (hne : p - r ≠ 0) (hne1 : t - r + w ≠ 0) (hne2 : 1 + rS ≠ 0)
    (ebS : bS = (t - p) / (p - r)) (erS : rS = (t - p + w) / (p - r))
    (esS : sS = w / (t - r + w)) :
    sS = (rS - bS) / (1 + rS) := by
  subst esS erS ebS
  grind

/-- If the swelling b and the consumption ratio y are treated as independent, the first-order squared error of the shrinkage (y − b)/(1 + y) is u²/(1 + y)² + (1 + b)²v²/(1 + y)⁴. -/
theorem shrinkage_squared_error_if_swelling_and_ratio_were_independent (u v b y : ℝ) (hu : 0 < u) (hv : 0 < v) (hb : 0 < b) (hy : 0 < y) :
    (deriv (fun b ↦ (y - b) / (1 + y)) b) ^ 2 * u ^ 2 + (deriv (fun y ↦ (y - b) / (1 + y)) y) ^ 2 * v ^ 2 = u ^ 2 / (1 + y) ^ 2 + (1 + b) ^ 2 * v ^ 2 / (1 + y) ^ 4 := by
  have hder1 : HasDerivAt (fun b ↦ (y - b) / (1 + y)) _ b :=
    ((hasDerivAt_id' _).const_sub y).div_const (1 + y)
  have hder2 : HasDerivAt (fun y ↦ (y - b) / (1 + y)) _ y :=
    ((hasDerivAt_id' _).sub_const b).fun_div ((hasDerivAt_id' _).const_add 1) (by positivity)
  rw [hder1.deriv, hder2.deriv]
  field_simp
  ring

/-- The copper-to-tin consumption ratio minus the swelling equals the sinking of the outer surface divided by the thickness of tin consumed. -/
theorem consumption_ratio_minus_swelling_eq_sinking_per_tin_consumed (p r t w bS rS : ℝ) (hp : 0 < p) (hr : 0 < r) (ht : 0 < t) (hw : 0 < w) (hne : p - r ≠ 0)
    (ebS : bS = (t - p) / (p - r)) (erS : rS = (t - p + w) / (p - r)) :
    rS - bS = w / (p - r) := by
  subst erS ebS
  ring

end SwellingAndShrinkageAsTinOn
